import Mathlib

/-!
# Charge transfer statistics for the noise of a ballistic nanowire transistor

Phase-coherent, noninteracting electrons cross a silicon nanowire transistor between source and drain reservoirs, each in equilibrium. In the theorems, tn is the transmission probability of one eigenchannel, and fs and fd are the Fermi occupations of source and drain at a given energy; all three are taken positive. Each pair of opposing wave packets, per channel and spin, is an independent trial. The net number m of electrons passing from source to drain is taken to be +1 with probability tn·fs·(1 − fd), −1 with probability tn·fd·(1 − fs), and 0 otherwise. The mean of m enters the current, and its variance enters the low-frequency noise. The variable u = (E − μ)/(k_B T) is the energy E measured from a reservoir's chemical potential μ in units of the thermal energy k_B T, so the Fermi function is 1/(exp u + 1).
-/

open Real

namespace ChargeTransferStatisticsForTheNoise

/-- The mean net transfer per trial, the probability of m = +1 minus that of m = −1, equals tn·(fs − fd). -/
theorem mean_net_transfer_eq_transmission_mul_occupation_difference (tn fs fd : ℝ) (htn : 0 < tn) (hfs : 0 < fs) (hfd : 0 < fd) :
    tn * fs * (1 - fd) - tn * fd * (1 - fs) = tn * (fs - fd) := by
  ring

/-- With P = fs·(1 − fd) + fd·(1 − fs), the variance of the net transfer, tn·P − tn²·(fs − fd)², equals the thermal term tn²·[fs·(1 − fs) + fd·(1 − fd)] plus the partition term tn·(1 − tn)·P. -/
theorem net_transfer_variance_eq_thermal_plus_partition (tn fs fd : ℝ) (htn : 0 < tn) (hfs : 0 < fs) (hfd : 0 < fd) :
    tn * (fs * (1 - fd) + fd * (1 - fs)) - tn ^ 2 * (fs - fd) ^ 2 = tn ^ 2 * (fs * (1 - fs) + fd * (1 - fd)) + tn * (1 - tn) * (fs * (1 - fd) + fd * (1 - fs)) := by
  ring

/-- The Fermi function f(u) = 1/(exp u + 1) satisfies −df/du = f·(1 − f), where the derivative is taken with respect to the reduced energy u. -/
theorem neg_deriv_fermi_eq_fermi_mul_one_sub_fermi (u : ℝ) :
    -deriv (fun u ↦ 1 / (exp u + 1)) u = 1 / (exp u + 1) * (1 - 1 / (exp u + 1)) := by
  have hder : HasDerivAt (fun u ↦ 1 / (exp u + 1)) _ u :=
    (hasDerivAt_const _ 1).fun_div ((hasDerivAt_id' _).exp.add_const 1) (by positivity)
  rw [hder.deriv]
  field_simp
  ring

end ChargeTransferStatisticsForTheNoise
